import Mathlib

/-!
# The Bohm criterion for several positive ion species: sheath and presheath identities

A steady, unmagnetised plasma of Boltzmann electrons (temperature Tₑ in volts) and cold positive ions faces an absorbing plane wall. A quasineutral presheath with ionisation and friction feeds a thin collisionless sheath. y = −φ/Tₑ is the normalised potential drop from the sheath edge. An ion (charge Ze, mass M) has edge speed uu and Bohm speed cc = √(ZeTₑ/M). For two species, w and 1−w are the edge charge fractions, a1 and a2 the inverse squared edge Mach numbers (cc/uu)², and Bs and Cs their charge-weighted mean and mean square; k = 3Cs−1 and z = 1/a1−w. rho is the charge density divided by e times the edge electron density. s is the distance from the wall in Debye lengths, dd the distance upstream of the edge. 1/Ls is the charge-weighted edge mean of (creation rate per ion + friction frequency)/speed.
-/

open Real

namespace TheBohmCriterionForSeveralPositive

/-- For y > 0, the ion speed v = √(uu² + 2·cc²·y) satisfies the collisionless momentum balance v·dv/dy = cc². -/
theorem ion_speed_satisfies_sheath_momentum_balance (y uu cc : ℝ) (hy : 0 < y) (huu : 0 < uu) (hcc : 0 < cc) :
    √(uu ^ 2 + 2 * cc ^ 2 * y) * deriv (fun y ↦ √(uu ^ 2 + 2 * cc ^ 2 * y)) y = cc ^ 2 := by
  have hder : HasDerivAt (fun y ↦ √(uu ^ 2 + 2 * cc ^ 2 * y)) _ y :=
    (((hasDerivAt_id' _).const_mul (2 * cc ^ 2)).const_add (uu ^ 2)).sqrt (by positivity)
  rw [hder.deriv]
  field_simp

/-- For two ion species and y > 0, the function S(y) = w(√(1 + 2·a1·y) − 1)/a1 + (1 − w)(√(1 + 2·a2·y) − 1)/a2 − 1 + exp(−y) has as its derivative the normalised charge density rho = w/√(1 + 2·a1·y) + (1 − w)/√(1 + 2·a2·y) − exp(−y). -/
theorem sheath_first_integral_derivative_eq_charge_density (y a1 a2 w rho : ℝ) (hy : 0 < y) (ha1 : 0 < a1) (ha2 : 0 < a2) (hw : 0 < w)
    (erho : rho = w / √(1 + 2 * a1 * y) + (1 - w) / √(1 + 2 * a2 * y) - exp (-y)) :
    deriv (fun y ↦ w * (√(1 + 2 * a1 * y) - 1) / a1 + (1 - w) * (√(1 + 2 * a2 * y) - 1) / a2 - 1 + exp (-y)) y = rho := by
  subst erho
  have hder : HasDerivAt (fun y ↦ w * (√(1 + 2 * a1 * y) - 1) / a1 + (1 - w) * (√(1 + 2 * a2 * y) - 1) / a2 - 1 + exp (-y)) _ y :=
    (((((((((hasDerivAt_id' _).const_mul (2 * a1)).const_add 1).sqrt (by positivity)).sub_const 1).const_mul w).div_const a1).fun_add (((((((hasDerivAt_id' _).const_mul (2 * a2)).const_add 1).sqrt (by positivity)).sub_const 1).const_mul (1 - w)).div_const a2)).sub_const 1).fun_add (hasDerivAt_id' _).fun_neg.exp
  rw [hder.deriv]
  field_simp
  ring

/-- The antiderivative S(y) of the two-species charge density vanishes at the sheath edge y = 0, stated as S(0) + 1 = 1. -/
theorem sheath_first_integral_vanishes_at_edge (a1 a2 w : ℝ) (ha1 : 0 < a1) (ha2 : 0 < a2) (hw : 0 < w) :
    w * (√(1 + 2 * a1 * 0) - 1) / a1 + (1 - w) * (√(1 + 2 * a2 * 0) - 1) / a2 - 1 + exp (-0) + 1 = 1 := by
  norm_num

/-- For two ion species, the charge-weighted variance of the inverse squared Mach numbers a1 and a2 about their mean Bs equals Cs − Bs². -/
theorem variance_of_inverse_squared_mach_numbers (a1 a2 w Bs Cs : ℝ) (ha1 : 0 < a1) (ha2 : 0 < a2) (hw : 0 < w)
    (eBs : Bs = w * a1 + (1 - w) * a2) (eCs : Cs = w * a1 ^ 2 + (1 - w) * a2 ^ 2) :
    w * (a1 - Bs) ^ 2 + (1 - w) * (a2 - Bs) ^ 2 = Cs - Bs ^ 2 := by
  subst eCs eBs
  ring

/-- For positive k and s, the profile y = 12/(k·s²) satisfies (dy/ds)² = (k/3)·y³, the leading-order sheath equation for small y in the marginal case Bs = 1. -/
theorem inverse_square_tail_solves_marginal_sheath_equation (s k : ℝ) (hs : 0 < s) (hk : 0 < k) :
    (deriv (fun s ↦ 12 / (k * s ^ 2)) s) ^ 2 = k / 3 * (12 / (k * s ^ 2)) ^ 3 := by
  have hder : HasDerivAt (fun s ↦ 12 / (k * s ^ 2)) _ s :=
    (hasDerivAt_const _ 12).fun_div (((hasDerivAt_id' _).fun_pow 2).const_mul k) (by positivity)
  rw [hder.deriv]
  field_simp
  ring

/-- For positive k, Ls and dd, the profile y = −√(2·dd/(k·Ls)) satisfies −dy/d(dd) = 1/(−k·Ls·y). This is the leading-order presheath equation near the edge, whose left side is the gradient of y toward the wall. -/
theorem square_root_profile_solves_presheath_equation_near_edge (k Ls dd : ℝ) (hk : 0 < k) (hLs : 0 < Ls) (hdd : 0 < dd)
    (hne : (-k) * Ls * (-√(2 * dd / (k * Ls))) ≠ 0) :
    -deriv (fun dd ↦ -√(2 * dd / (k * Ls))) dd = 1 / ((-k) * Ls * (-√(2 * dd / (k * Ls)))) := by
  have hder : HasDerivAt (fun dd ↦ -√(2 * dd / (k * Ls))) _ dd :=
    ((((hasDerivAt_id' _).const_mul 2).div_const (k * Ls)).sqrt (by positivity)).fun_neg
  rw [hder.deriv]
  ring

/-- For z > 0 and w > 0, the squared Mach numbers μ₁² = w + z and μ₂² = (1 − w)(w + z)/z, the latter assumed nonzero, satisfy the Bohm equality w/μ₁² + (1 − w)/μ₂² = 1. -/
theorem two_species_mach_family_satisfies_bohm_equality (z w : ℝ) (hz : 0 < z) (hw : 0 < w) (hne : (1 - w) * (w + z) / z ≠ 0) :
    w / (w + z) + (1 - w) / ((1 - w) * (w + z) / z) = 1 := by
  grind

end TheBohmCriterionForSeveralPositive
